import Mathlib

/-!
# Electromigration and capillary coefficients from the growth rates of two ripples on a metal edge

Shallow ripples on a metal edge grow or decay as atoms migrate along the edge, driven by an electric current and by surface energy. The metal fills the side below the edge, in the −y direction. In the linear model, a ripple whose squared wavenumber is Q has the amplitude growth rate A·Q − B·Q². Q1 and Q2 are the squared wavenumbers of two ripples, positive and different. The coefficient A = Ω·ν·M₀·q·F belongs to electromigration and B = Ω²·ν·M₀·γ to capillary smoothing; both are taken as positive. Here Ω is the atomic volume, ν the number of mobile atoms per area, M₀ the surface mobility at zero slope, q the logarithmic derivative of the mobility with respect to slope at zero slope, F the force on a surface atom along +x, and γ the surface energy, independent of orientation.
-/

open Real

namespace ElectromigrationAndCapillaryCoefficientsFromThe

/-- For two ripples with growth rates r₁ and r₂ given by the linear model, the combination (r₁·Q2/Q1 − r₂·Q1/Q2)/(Q2 − Q1) equals the electromigration coefficient A. -/
theorem electromigration_coefficient_from_two_growth_rates (Q1 Q2 A B : ℝ) (hQ1 : 0 < Q1) (hQ2 : 0 < Q2) (hA : 0 < A) (hB : 0 < B)
    (hne : Q2 - Q1 ≠ 0) :
    ((A * Q1 - B * Q1 ^ 2) * Q2 / Q1 - (A * Q2 - B * Q2 ^ 2) * Q1 / Q2) / (Q2 - Q1) = A := by
  field_simp
  ring

/-- For two ripples with growth rates r₁ and r₂ given by the linear model, the combination (r₁/Q1 − r₂/Q2)/(Q2 − Q1) equals the capillary coefficient B. -/
theorem capillary_coefficient_from_two_growth_rates (Q1 Q2 A B : ℝ) (hQ1 : 0 < Q1) (hQ2 : 0 < Q2) (hA : 0 < A) (hB : 0 < B)
    (hne : Q2 - Q1 ≠ 0) :
    ((A * Q1 - B * Q1 ^ 2) / Q1 - (A * Q2 - B * Q2 ^ 2) / Q2) / (Q2 - Q1) = B := by
  field_simp
  ring

end ElectromigrationAndCapillaryCoefficientsFromThe
